import Mathlib

/-!
# Electron affinity of hydrogenated 4H-SiC with mutually depolarising dipoles

Hydrogen on the carbon face of 4H-SiC is modelled as a triangular net of identical outward point dipoles with spacing ds and isolated moment ps. Each responds linearly, with polarisability volume vs, to the unscreened field of the others. Sites have coordinates i, j along primitive vectors 60° apart, k numbers the hexagonal rings around the origin, and Ss is the sum of (i² + ij + j²)^(−3/2) over all sites except the origin.

At coverage th (1 for a full layer), the model's electron affinity is χ = ch − Ws·th/(1 + bs·th^(3/2)). Here ch is the bare-face affinity, Ws = e·ps·nₛ/ε₀ is the lowering by a full layer of rigid dipoles of areal density nₛ, and bs = Ss·vs/a³, with a the full-layer spacing. Finally, y = th^(−1/2). All variables in the theorems are positive reals.
-/

open Real

namespace ElectronAffinityOfHydrogenatedHSic

/-- In units of the spacing, the site with Cartesian coordinates (i + j/2, √3·j/2) has squared distance i² + ij + j² from the origin. -/
theorem triangular_net_squared_distance (i j : ℝ) (hi : 0 < i) (hj : 0 < j) :
    (i + j / 2) ^ 2 + (√3 * j / 2) ^ 2 = i ^ 2 + i * j + j ^ 2 := by
  field_simp
  rw [Real.sq_sqrt (by positivity)]
  ring

/-- On the side i = k − j of the k-th hexagonal ring, the squared distance i² + ij + j², in units of the spacing, equals k² − kj + j². -/
theorem squared_distance_on_hexagonal_ring (j k : ℝ) (hj : 0 < j) (hk : 0 < k) :
    (k - j) ^ 2 + (k - j) * j + j ^ 2 = k ^ 2 - k * j + j ^ 2 := by
  ring

/-- The moment p = ps/(1 + Ss·vs/ds³) satisfies the self-consistency equation p = ps − Ss·vs·p/ds³ for a dipole in the field of all the others. -/
theorem depolarised_moment_is_self_consistent (ds vs ps Ss : ℝ) (hds : 0 < ds) (hvs : 0 < vs) (hps : 0 < ps) (hSs : 0 < Ss) :
    ps - Ss * vs * (ps / (1 + Ss * vs / ds ^ 3)) / ds ^ 3 = ps / (1 + Ss * vs / ds ^ 3) := by
  field_simp
  ring

/-- The derivative of the model affinity χ with respect to the coverage th is −Ws·(1 − bs·th^(3/2)/2)/(1 + bs·th^(3/2))². -/
theorem affinity_derivative_with_respect_to_coverage (th bs ch Ws : ℝ) (hth : 0 < th) (hbs : 0 < bs) (hch : 0 < ch) (hWs : 0 < Ws) :
    deriv (fun th ↦ ch - Ws * th / (1 + bs * (√th) ^ 3)) th = (-Ws) * (1 - bs * (√th) ^ 3 / 2) / (1 + bs * (√th) ^ 3) ^ 2 := by
  have hder : HasDerivAt (fun th ↦ ch - Ws * th / (1 + bs * (√th) ^ 3)) _ th :=
    (((hasDerivAt_id' _).const_mul Ws).fun_div (((((hasDerivAt_id' _).sqrt (by positivity)).fun_pow 3).const_mul bs).const_add 1) (by positivity)).const_sub ch
  rw [hder.deriv]
  grind

/-- The model affinity at coverage 1/y², multiplied by (y³ + bs)/ch, equals the cubic y³ − (Ws/ch)·y + bs. -/
theorem rescaled_affinity_equals_cubic (bs y ch Ws : ℝ) (hbs : 0 < bs) (hy : 0 < y) (hch : 0 < ch) (hWs : 0 < Ws) :
    (ch - Ws * (1 / y ^ 2) / (1 + bs * (1 / y ^ 3))) * (y ^ 3 + bs) / ch = y ^ 3 - Ws / ch * y + bs := by
  field_simp
  ring

end ElectronAffinityOfHydrogenatedHSic
